import Mathlib

/-!
# A spin-1 atom carried round a magnetic trap: tilt of the precession axis and gradient of the field magnitude

A spin-1 atom with negative g factor and linear Zeeman coupling is carried round a circle about the axis of the trap field B = (κx, −κy, B₀). The field direction b turns at angular frequency ω on a cone of half-angle θ, and the Zeeman levels are spaced by ħω₀. In the frame rotating with the field, b = (sin θ, 0, cos θ), and the Hamiltonian is constant, with level spacing ħΛ and unit axis a = (sin θ, 0, cos θ + ε)ω₀/Λ, where ε = ω/ω₀. The axis a is tilted from b by the angle δ.

In the theorems, th is θ, ee is ε, lam is Λ/ω₀, and sdel is ε sin θ/lam, the expression for sin δ. Further, rs is the circle's radius ρ, ks is the transverse field gradient κ, and bs is the axial field B₀.
-/

open Real

namespace ASpinAtomCarriedRoundA

/-- With Λ/ω₀ = √(1 + 2ε cos θ + ε²), the y component of a × b, [sin θ (cos θ + ε) − cos θ sin θ]/(Λ/ω₀), equals ε sin θ/(Λ/ω₀), the expression for sin δ. -/
theorem axis_cross_field_direction_eq_sin_tilt (th ee lam sdel : ℝ) (hth : 0 < th) (hee : 0 < ee) (hne : lam ≠ 0)
    (elam : lam = √(1 + 2 * ee * cos th + ee ^ 2)) (esdel : sdel = ee * sin th / lam) :
    (sin th * (cos th + ee) - cos th * sin th) / lam = sdel := by
  subst esdel elam
  ring

/-- For positive ρ, κ and B₀, the derivative of the field magnitude |B| = √(B₀² + κ²ρ²) with respect to the radius ρ is κ²ρ/|B|. -/
theorem radial_derivative_of_field_magnitude (rs ks bs : ℝ) (hrs : 0 < rs) (hks : 0 < ks) (hbs : 0 < bs) :
    deriv (fun rs ↦ √(bs ^ 2 + ks ^ 2 * rs ^ 2)) rs = ks ^ 2 * rs / √(bs ^ 2 + ks ^ 2 * rs ^ 2) := by
  have hder : HasDerivAt (fun rs ↦ √(bs ^ 2 + ks ^ 2 * rs ^ 2)) _ rs :=
    ((((hasDerivAt_id' _).fun_pow 2).const_mul (ks ^ 2)).const_add (bs ^ 2)).sqrt (by positivity)
  rw [hder.deriv]
  ring

end ASpinAtomCarriedRoundA
